import Mathlib

/-!
# Vibration-assisted proton tunnelling: favoured distance, activation energy and absorbed quanta

A proton tunnels from donor to acceptor in a solid. Their distance deviates from equilibrium by q, a thermal harmonic oscillator with mass MM, angular frequency ww and standard deviation sg. The coupling is proportional to exp(−aa·q), aa being an inverse decay length. TT is temperature, kk Boltzmann's constant, hb the reduced Planck constant, x = hb·ww/(2·kk·TT), ss = hb·aa²/(2·MM·ww) and CC = coth x.

The following is taken as given. For weak coupling and a slow oscillator, the golden-rule rate is proportional to the Gaussian average of exp(−2·aa·q). The apparent activation energy is E/sinh²x, where E = hb²·aa²/(2·MM). A transition from oscillator level n (Boltzmann probability pₙ) to m has unnormalised weight pₙ|⟨m|exp(−aa·q)|n⟩|². Summing these weights times exp(t·(m − n)), for a real auxiliary variable t, gives G(t), with ln G(t) = ss·CC·(1 + cosh t) + ss·sinh t.
-/

open Real

namespace VibrationAssistedProtonTunnellingFavouredDistance

/-- The exponent of the Gaussian distribution of q times the tunnelling factor exp(−2·aa·q) equals the exponent of a Gaussian of the same width, centred on the compressed displacement −2·aa·sg², plus the constant 2·aa²·sg². -/
theorem rate_exponent_completed_square (aa sg q : ℝ) (haa : 0 < aa) (hsg : 0 < sg) :
    (-q ^ 2) / (2 * sg ^ 2) - 2 * aa * q = (-(q + 2 * aa * sg ^ 2) ^ 2) / (2 * sg ^ 2) + 2 * aa ^ 2 * sg ^ 2 := by
  field_simp
  ring

/-- The leading high-temperature term E/x² of the apparent activation energy equals 2·aa²·(kk·TT)²/(MM·ww²). -/
theorem activation_energy_leading_term_quadratic_in_temperature (aa TT MM ww hb kk : ℝ) (haa : 0 < aa) (hTT : 0 < TT) (hMM : 0 < MM) (hww : 0 < ww)
    (hhb : 0 < hb) (hkk : 0 < kk) :
    hb ^ 2 * aa ^ 2 / (2 * MM) / (hb * ww / (2 * kk * TT)) ^ 2 = 2 * aa ^ 2 * (kk * TT) ^ 2 / (MM * ww ^ 2) := by
  field_simp

/-- The oscillator's elastic energy at a compression of 2·aa·kk·TT/(MM·ww²), the one favoured for transfer at high temperature, equals 2·aa²·(kk·TT)²/(MM·ww²). This is the same expression as the leading high-temperature term of the apparent activation energy. -/
theorem elastic_energy_at_favoured_compression_eq_leading_activation_term (aa TT MM ww kk : ℝ) (haa : 0 < aa) (hTT : 0 < TT) (hMM : 0 < MM) (hww : 0 < ww)
    (hkk : 0 < kk) :
    MM * ww ^ 2 * (2 * aa * kk * TT / (MM * ww ^ 2)) ^ 2 / 2 = 2 * aa ^ 2 * (kk * TT) ^ 2 / (MM * ww ^ 2) := by
  field_simp

/-- The expression ss·CC·(1 + cosh t) + ss·sinh t for ln G(t) has derivative ss with respect to t at t = 0. This derivative represents the mean net number of quanta, m − n, that the oscillator absorbs in a transfer. -/
theorem log_transition_weight_sum_deriv_at_zero_eq_ss (ss CC : ℝ) (hss : 0 < ss) (hCC : 0 < CC) :
    deriv (fun t ↦ ss * CC * (1 + cosh t) + ss * sinh t) 0 = ss := by
  have hder : HasDerivAt (fun t ↦ ss * CC * (1 + cosh t) + ss * sinh t) _ 0 :=
    (((hasDerivAt_id' _).cosh.const_add 1).const_mul (ss * CC)).fun_add ((hasDerivAt_id' _).sinh.const_mul ss)
  rw [hder.deriv]
  norm_num

end VibrationAssistedProtonTunnellingFavouredDistance
